import Mathlib

/-!
# Fano profile of a doubly excited resonance of H⁻

H⁻ is modelled, in atomic units, by a ground state |g⟩ of energy zero, a doubly excited state |b⟩ of energy ω₀ and one flat continuum |E⟩ (an H atom and a detached electron). The couplings are real constants: Vc = ⟨E|H|b⟩, with H the field-free Hamiltonian, and the transition dipoles mb = ⟨b|d|g⟩ and mc = ⟨E|d|g⟩. The resonance width is Γ = 2π·Vc², and x = 2(E − ω₀)/Γ is the reduced detuning.

Taken as given from the diagonalisation of H: the eigenstate of energy E contains |b⟩ with squared amplitude β² = 2/(πΓ(1 + x²)), and its transition dipole from the ground state is β(mb + π·Vc·mc·x).

The Fano profile with asymmetry parameter q is (q + x)²/(1 + x²). For the unperturbed ion this parameter is q₀ = mb/(π·Vc·mc).
-/

open Real

namespace FanoProfileOfADoublyExcited

/-- For positive Vc, mb and mc, the squared transition dipole β²(mb + π·Vc·mc·x)² equals mc² times the Fano profile (q₀ + x)²/(1 + x²), with q₀ = mb/(π·Vc·mc). -/
theorem squared_transition_dipole_eq_fano_profile (x Vc mb mc : ℝ) (hVc : 0 < Vc) (hmb : 0 < mb) (hmc : 0 < mc)
    (hne : π * 2 * π * Vc ^ 2 * (1 + x ^ 2) ≠ 0) (hne1 : 1 + x ^ 2 ≠ 0) :
    2 / (π * 2 * π * Vc ^ 2 * (1 + x ^ 2)) * (mb + π * Vc * mc * x) ^ 2 = mc ^ 2 * (mb / (π * Vc * mc) + x) ^ 2 / (1 + x ^ 2) := by
  field_simp

/-- For q > 0, the Fano profile takes the value 1 + q² at the reduced detuning 1/q. -/
theorem fano_profile_at_inverse_q_eq_one_add_q_sq (q : ℝ) (hq : 0 < q) :
    (q + 1 / q) ^ 2 / (1 + (1 / q) ^ 2) = 1 + q ^ 2 := by
  field_simp
  ring

end FanoProfileOfADoublyExcited
